import Mathlib

/-!
# The Kovacs hump in linear response: two identities for three levels and three modes

A system with temperature-independent energy levels is coupled to a bath. In a three-level example with energies 0, 1, 2 and Boltzmann's constant 1, Tq > 0 is the temperature, Zq the partition function and Emq the equilibrium mean energy.

In the Kovacs protocol the bath temperature jumps twice, the second time after a wait sw > 0, when the mean energy equals its final equilibrium value. In linear response the energy's departure from that value, a time t later, is proportional to K(t) = φ(t + sw)/φ(sw) − φ(t), where φ is the normalised energy autocorrelation function. Separately from the three-level example, take φ as a sum of three decaying exponentials with positive rates la, lb, lc and weights pa, pb, pc, obtained by normalising positive numbers va, vb, vc. Then phw is φ(sw), and Ba, Bb, Bc are the coefficients of exp(−la·t), exp(−lb·t), exp(−lc·t) in K(t).
-/

open Real

namespace TheKovacsHumpInLinearResponse

/-- For three levels with energies 0, 1, 2, the derivative of the top level's Boltzmann probability with respect to the temperature Tq equals that probability times (2 − Emq)/Tq², where 2 − Emq is the level's energy minus the equilibrium mean energy. -/
theorem top_level_boltzmann_probability_temperature_derivative (Tq Zq Emq : ℝ) (hTq : 0 < Tq) (eZq : Zq = 1 + exp ((-1) / Tq) + exp ((-2) / Tq))
    (eEmq : Emq = (exp ((-1) / Tq) + 2 * exp ((-2) / Tq)) / Zq) :
    deriv (fun Tq ↦ exp ((-2) / Tq) / (1 + exp ((-1) / Tq) + exp ((-2) / Tq))) Tq = exp ((-2) / Tq) / Zq * (2 - Emq) / Tq ^ 2 := by
  subst eEmq eZq
  have hder : HasDerivAt (fun Tq ↦ exp ((-2) / Tq) / (1 + exp ((-1) / Tq) + exp ((-2) / Tq))) _ Tq :=
    ((hasDerivAt_const _ (-2)).fun_div (hasDerivAt_id' _) (by positivity)).exp.fun_div ((((hasDerivAt_const _ (-1)).fun_div (hasDerivAt_id' _) (by positivity)).exp.const_add 1).fun_add ((hasDerivAt_const _ (-2)).fun_div (hasDerivAt_id' _) (by positivity)).exp) (by positivity)
  rw [hder.deriv]
  field_simp
  ring

/-- For three relaxation modes, the amplitudes Ba, Bb, Bc of the Kovacs function K sum to zero: Ba + Bb = −Bc. -/
theorem three_mode_kovacs_amplitudes_sum_to_zero (sw la lb lc va vb vc pa pb pc phw Ba Bb Bc : ℝ) (hsw : 0 < sw) (hla : 0 < la)
    (hlb : 0 < lb) (hlc : 0 < lc) (hva : 0 < va) (hvb : 0 < vb) (hvc : 0 < vc)
    (epa : pa = va / (va + vb + vc)) (epb : pb = vb / (va + vb + vc))
    (epc : pc = vc / (va + vb + vc))
    (ephw : phw = pa * exp ((-la) * sw) + pb * exp ((-lb) * sw) + pc * exp ((-lc) * sw))
    (eBa : Ba = pa * (exp ((-la) * sw) / phw - 1))
    (eBb : Bb = pb * (exp ((-lb) * sw) / phw - 1))
    (eBc : Bc = pc * (exp ((-lc) * sw) / phw - 1)) :
    Ba + Bb = -Bc := by
  subst eBc eBb eBa ephw epc epb epa
  field_simp
  ring

end TheKovacsHumpInLinearResponse
